import Mathlib

/-!
# Trap occupancy and the sublinear exponent of a photoconductor

A semiconductor under steady, uniform light has equal densities n of free electrons and free holes, both nondegenerate. They recombine through traps below the conduction band edge and through a mirror-image set above the valence band edge. The theorems concern the upper traps, whose density of states at depth d below the conduction band edge is proportional to exp(−d/w1). Here w1 is the characteristic energy of this tail, and w = kT is the thermal energy, with w < w1.

An empty trap captures electrons at the rate kn·n, and a filled trap captures holes at the rate kp·n. A filled trap emits its electron to the conduction band at the rate kn·S·exp(−d/w), where S is the effective density of states of that band. Hole emission from these traps is neglected. The probability that a trap at depth d is filled is fs. In this model, n grows with the generation rate to the power w1/(w + w1).
-/

open Real

namespace TrapOccupancyAndTheSublinearExponent

/-- If a recombination centre is filled with probability 1/(1 + kp/kn), its average rate of electron capture equals its average rate of hole capture, kp·n/(1 + kp/kn). -/
theorem electron_capture_eq_hole_capture_without_emission (n kn kp : ℝ) (hn : 0 < n) (hkn : 0 < kn) (hkp : 0 < kp) :
    kn * n * (1 - 1 / (1 + kp / kn)) = kp * n / (1 + kp / kn) := by
  field_simp
  ring

/-- With the occupancy fs = n/(n·(1 + kp/kn) + S·exp(−d/w)), the average rate of electron capture by a trap minus its average rate of electron emission equals its average rate of hole capture. -/
theorem trap_occupancy_satisfies_steady_state (d w S n kn kp fs : ℝ) (hd : 0 < d) (hw : 0 < w) (hS : 0 < S) (hn : 0 < n) (hkn : 0 < kn)
    (hkp : 0 < kp) (efs : fs = n / (n * (1 + kp / kn) + S * exp ((-d) / w))) :
    kn * n * (1 - fs) - kn * S * exp ((-d) / w) * fs = kp * n * fs := by
  subst efs
  field_simp
  ring

/-- The derivative of the exponent w1/(w + w1) with respect to the tail energy w1, at fixed thermal energy w, is w/(w + w1)². -/
theorem deriv_exponent_wrt_tail_energy (w w1 : ℝ) (hw : 0 < w) (hw1 : 0 < w1) :
    deriv (fun w1 ↦ w1 / (w + w1)) w1 = w / (w + w1) ^ 2 := by
  have hder : HasDerivAt (fun w1 ↦ w1 / (w + w1)) _ w1 :=
    (hasDerivAt_id' _).fun_div ((hasDerivAt_id' _).const_add w) (by positivity)
  rw [hder.deriv]
  ring

end TrapOccupancyAndTheSublinearExponent
